import Mathlib

/-!
# Apparent reaction order and activation energy between surface and transport control

A precursor at bulk concentration C_b crosses a gas film and reacts irreversibly at a surface, where its concentration is C_s. The steady flux is r = h(C_b−C_s) = k·C_sⁿ, with surface reaction order n > 0, k = A·exp(−E/(k_B·T)), E > 0, and h and A independent of temperature and concentration. The variable q = r/(h·C_b) is the flux as a fraction of its transport ceiling. It obeys q = Da·(1−q)ⁿ, where Da = k·C_bⁿ⁻¹/h.

The following are taken as given. The response w = d(ln q)/d(ln Da) is (1−q)/(1−q+nq) and equals E_app/E, the ratio of apparent to surface activation energy. The apparent order m = ∂(ln r)/∂(ln C_b) is 1+(n−1)w. The exponent ∂(ln r)/∂(ln h) is 1−w. In derivatives, x stands for q or n, as each comment specifies.
-/

open Real

namespace ApparentReactionOrderAndActivationEnergy

/-- With w = (1−q)/(1−q+nq), the apparent order 1+(n−1)w equals n/(1−q+nq). -/
theorem apparent_order_closed_form (q n : ℝ) (hq : 0 < q) (hn : 0 < n) (hne : 1 - q + n * q ≠ 0) :
    1 + (n - 1) * (1 - q) / (1 - q + n * q) = n / (1 - q + n * q) := by
  field_simp
  ring

/-- The exponent 1−w of the flux in the film coefficient h equals q times the apparent order n/(1−q+nq). -/
theorem film_exponent_eq_flux_fraction_mul_apparent_order (q n : ℝ) (hq : 0 < q) (hn : 0 < n) (hne : 1 - q + n * q ≠ 0) :
    1 - (1 - q) / (1 - q + n * q) = q * n / (1 - q + n * q) := by
  grind

/-- At fixed n, the derivative of the apparent order n/(1−q+nq) with respect to the flux fraction q (written x) is −n(n−1) at q = 0. -/
theorem apparent_order_slope_at_zero_flux_fraction (n : ℝ) (hn : 0 < n) (hne : 1 - 0 + n * 0 ≠ 0) :
    deriv (fun x ↦ n / (1 - x + n * x)) 0 = (-n) * (n - 1) := by
  have hder : HasDerivAt (fun x ↦ n / (1 - x + n * x)) _ 0 :=
    (hasDerivAt_const _ n).fun_div (((hasDerivAt_id' _).const_sub 1).fun_add ((hasDerivAt_id' _).const_mul n)) (by positivity)
  rw [hder.deriv]
  ring

/-- At fixed n, the derivative of the ratio E_app/E = (1−q)/(1−q+nq) with respect to the flux fraction q (written x) is −n at q = 0. -/
theorem activation_energy_ratio_slope_at_zero_flux_fraction (n : ℝ) (hn : 0 < n) (hne : 1 - 0 + n * 0 ≠ 0) :
    deriv (fun x ↦ (1 - x) / (1 - x + n * x)) 0 = -n := by
  have hder : HasDerivAt (fun x ↦ (1 - x) / (1 - x + n * x)) _ 0 :=
    ((hasDerivAt_id' _).const_sub 1).fun_div (((hasDerivAt_id' _).const_sub 1).fun_add ((hasDerivAt_id' _).const_mul n)) (by positivity)
  rw [hder.deriv]
  ring

/-- At fixed q > 0 with q ≠ 1, the derivative of the ratio E_app/E = (1−q)/(1−q+nq) with respect to the surface order n (written x) is −q/(1−q) at n = 0. -/
theorem activation_energy_ratio_slope_at_zero_surface_order (q : ℝ) (hq : 0 < q) (hne : 1 - q + 0 * q ≠ 0) (hne1 : 1 - q ≠ 0) :
    deriv (fun x ↦ (1 - q) / (1 - q + x * q)) 0 = (-q) / (1 - q) := by
  have hder : HasDerivAt (fun x ↦ (1 - q) / (1 - q + x * q)) _ 0 :=
    (hasDerivAt_const _ (1 - q)).fun_div (((hasDerivAt_id' _).mul_const q).const_add (1 - q)) (by positivity)
  rw [hder.deriv]
  field_simp
  ring

/-- At the flux fraction q = 1/(n+1), the ratio E_app/E = (1−q)/(1−q+nq) equals 1/2. -/
theorem activation_energy_ratio_eq_half_at_crossover (n : ℝ) (hn : 0 < n) (hne : 1 - 1 / (n + 1) + n * (1 / (n + 1)) ≠ 0) :
    (1 - 1 / (n + 1)) / (1 - 1 / (n + 1) + n * (1 / (n + 1))) = 1 / 2 := by
  grind

end ApparentReactionOrderAndActivationEnergy
